import Mathlib

/-!
# Two angular momentum identities behind rotationally invariant blocks

With ħ = 1, the angular momentum states |j m⟩ satisfy J²|j m⟩ = j(j+1)|j m⟩ and J₊|j m⟩ = λ(j,m)|j m+1⟩, where λ(j,m) = √[(j−m)(j+m+1)]. A block, the matrix of a linear map between such states, is rotationally invariant if it commutes with J. The total J₊ acting on the vector Σ (−1)^(j−m)|j m⟩|j −m⟩, summed over m, gives coefficients proportional to λ(j,m) − λ(j,−m−1). For an invariant block T with outgoing angular momentum j and incoming angular momentum j′, commutation with J² gives [j(j+1) − j′(j′+1)]T = 0.

In both theorems x is j. In the first, y is the projection m; in the second, y is j′. Both are algebraic identities stated for positive real x and y.
-/

open Real

namespace TwoAngularMomentumIdentitiesBehindRotationally

/-- For positive j = x and m = y, the expression under the square root in the ladder coefficient λ(j,−m−1) equals (j−m)(j+m+1), the one in λ(j,m). -/
theorem ladder_radicand_invariant_under_m_to_neg_m_sub_one (x y : ℝ) (hx : 0 < x) (hy : 0 < y) :
    (x - ((-y) - 1)) * (x + ((-y) - 1) + 1) = (x - y) * (x + y + 1) := by
  ring

/-- For positive j = x and j′ = y, the difference j(j+1) − j′(j′+1) of the eigenvalues of J² equals (j−j′)(j+j′+1). -/
theorem j_squared_eigenvalue_difference_factors (x y : ℝ) (hx : 0 < x) (hy : 0 < y) :
    x * (x + 1) - y * (y + 1) = (x - y) * (x + y + 1) := by
  ring

end TwoAngularMomentumIdentitiesBehindRotationally
